import Mathlib

/-!
# Average contrast factors of screw dislocations in cubic crystals

Screw dislocations populate the Burgers-vector axes of a cubic crystal equally. A reflection vector has positive components x, y, z along the cube axes; G2 = x²+y²+z², and Hs = (x²y²+y²z²+z²x²)/G2². With ψ the angle between reflection vector and line, fc2, fc4 are the means of cos²ψ, cos⁴ψ over the six ⟨110⟩ axes (fcc); bc2, bc4 those over the four ⟨111⟩ axes (bcc). The isotropic contrast factor is taken as cos²ψ−cos⁴ψ.

For Zener ratio A = 2c₄₄/(c₁₁−c₁₂), a [110] screw with Burgers-vector length b is taken to have displacement (b/2π)·arctan(√A·x₂/x₁), locally up to a constant, and contrast factor n₃²(√A·n₂²+n₁²/√A). Here n is the unit reflection vector, axes 1, 2, 3 are [001], [11̄0], [110], and r, ph are polar coordinates in the x₁x₂ plane. pxy, pyz, pzx are G2² times the summed contrast factors of the two ⟨110⟩ screws in the named plane.
-/

open Real

namespace AverageContrastFactorsOfScrewDislocations

/-- The fourth powers of the components of the unit reflection vector sum to 1 − 2·Hs. -/
theorem sum_fourth_powers_of_direction_cosines (x y z G2 Hs : ℝ) (hx : 0 < x) (hy : 0 < y) (hz : 0 < z)
    (eG2 : G2 = x ^ 2 + y ^ 2 + z ^ 2)
    (eHs : Hs = (x ^ 2 * y ^ 2 + y ^ 2 * z ^ 2 + z ^ 2 * x ^ 2) / G2 ^ 2) :
    (x ^ 4 + y ^ 4 + z ^ 4) / G2 ^ 2 = 1 - 2 * Hs := by
  subst eHs eG2
  field_simp
  ring

/-- Half the sum of the squared differences between the squared components of the unit reflection vector equals 1 − 3·Hs. -/
theorem half_sum_squared_differences_of_squared_direction_cosines (x y z G2 Hs : ℝ) (hx : 0 < x) (hy : 0 < y) (hz : 0 < z)
    (eG2 : G2 = x ^ 2 + y ^ 2 + z ^ 2)
    (eHs : Hs = (x ^ 2 * y ^ 2 + y ^ 2 * z ^ 2 + z ^ 2 * x ^ 2) / G2 ^ 2) :
    ((x ^ 2 - y ^ 2) ^ 2 + (y ^ 2 - z ^ 2) ^ 2 + (z ^ 2 - x ^ 2) ^ 2) / (2 * G2 ^ 2) = 1 - 3 * Hs := by
  subst eHs eG2
  field_simp
  ring

/-- The mean of cos²ψ over the six ⟨110⟩ axes is 1/3. -/
theorem fcc_mean_cos_squared_eq_one_third (x y z G2 fc2 : ℝ) (hx : 0 < x) (hy : 0 < y) (hz : 0 < z)
    (eG2 : G2 = x ^ 2 + y ^ 2 + z ^ 2)
    (efc2 : fc2 = ((x + y) ^ 2 + (x - y) ^ 2 + (y + z) ^ 2 + (y - z) ^ 2 + (z + x) ^ 2 + (z - x) ^ 2) / (12 * G2)) :
    fc2 = 1 / 3 := by
  subst efc2 eG2
  field_simp
  ring

/-- The mean of cos⁴ψ over the six ⟨110⟩ axes is (1 + Hs)/6. -/
theorem fcc_mean_cos_fourth_power (x y z G2 Hs fc4 : ℝ) (hx : 0 < x) (hy : 0 < y) (hz : 0 < z)
    (eG2 : G2 = x ^ 2 + y ^ 2 + z ^ 2)
    (eHs : Hs = (x ^ 2 * y ^ 2 + y ^ 2 * z ^ 2 + z ^ 2 * x ^ 2) / G2 ^ 2)
    (efc4 : fc4 = ((x + y) ^ 4 + (x - y) ^ 4 + (y + z) ^ 4 + (y - z) ^ 4 + (z + x) ^ 4 + (z - x) ^ 4) / (24 * G2 ^ 2)) :
    fc4 = (1 + Hs) / 6 := by
  subst efc4 eHs eG2
  field_simp
  ring

/-- The isotropic screw contrast factor cos²ψ − cos⁴ψ, averaged over the six ⟨110⟩ axes, equals (1 − Hs)/6. -/
theorem fcc_isotropic_screw_average_contrast_factor (x y z G2 Hs fc2 fc4 : ℝ) (hx : 0 < x) (hy : 0 < y) (hz : 0 < z)
    (eG2 : G2 = x ^ 2 + y ^ 2 + z ^ 2)
    (eHs : Hs = (x ^ 2 * y ^ 2 + y ^ 2 * z ^ 2 + z ^ 2 * x ^ 2) / G2 ^ 2)
    (efc2 : fc2 = ((x + y) ^ 2 + (x - y) ^ 2 + (y + z) ^ 2 + (y - z) ^ 2 + (z + x) ^ 2 + (z - x) ^ 2) / (12 * G2))
    (efc4 : fc4 = ((x + y) ^ 4 + (x - y) ^ 4 + (y + z) ^ 4 + (y - z) ^ 4 + (z + x) ^ 4 + (z - x) ^ 4) / (24 * G2 ^ 2)) :
    fc2 - fc4 = (1 - Hs) / 6 := by
  subst efc4 efc2 eHs eG2
  field_simp
  ring

/-- The mean of cos²ψ over the four ⟨111⟩ axes is 1/3. -/
theorem bcc_mean_cos_squared_eq_one_third (x y z G2 bc2 : ℝ) (hx : 0 < x) (hy : 0 < y) (hz : 0 < z)
    (eG2 : G2 = x ^ 2 + y ^ 2 + z ^ 2)
    (ebc2 : bc2 = ((x + y + z) ^ 2 + (x + y - z) ^ 2 + (x - y + z) ^ 2 + (x - y - z) ^ 2) / (12 * G2)) :
    bc2 = 1 / 3 := by
  subst ebc2 eG2
  field_simp
  ring

/-- The mean of cos⁴ψ over the four ⟨111⟩ axes is (1 + 4·Hs)/9. -/
theorem bcc_mean_cos_fourth_power (x y z G2 Hs bc4 : ℝ) (hx : 0 < x) (hy : 0 < y) (hz : 0 < z)
    (eG2 : G2 = x ^ 2 + y ^ 2 + z ^ 2)
    (eHs : Hs = (x ^ 2 * y ^ 2 + y ^ 2 * z ^ 2 + z ^ 2 * x ^ 2) / G2 ^ 2)
    (ebc4 : bc4 = ((x + y + z) ^ 4 + (x + y - z) ^ 4 + (x - y + z) ^ 4 + (x - y - z) ^ 4) / (36 * G2 ^ 2)) :
    bc4 = (1 + 4 * Hs) / 9 := by
  subst ebc4 eHs eG2
  field_simp
  ring

/-- The isotropic screw contrast factor cos²ψ − cos⁴ψ, averaged over the four ⟨111⟩ axes, equals (2/9)(1 − 2·Hs). -/
theorem bcc_isotropic_screw_average_contrast_factor (x y z G2 Hs bc2 bc4 : ℝ) (hx : 0 < x) (hy : 0 < y) (hz : 0 < z)
    (eG2 : G2 = x ^ 2 + y ^ 2 + z ^ 2)
    (eHs : Hs = (x ^ 2 * y ^ 2 + y ^ 2 * z ^ 2 + z ^ 2 * x ^ 2) / G2 ^ 2)
    (ebc2 : bc2 = ((x + y + z) ^ 2 + (x + y - z) ^ 2 + (x - y + z) ^ 2 + (x - y - z) ^ 2) / (12 * G2))
    (ebc4 : bc4 = ((x + y + z) ^ 4 + (x + y - z) ^ 4 + (x - y + z) ^ 4 + (x - y - z) ^ 4) / (36 * G2 ^ 2)) :
    bc2 - bc4 = 2 / 9 * (1 - 2 * Hs) := by
  subst ebc4 ebc2 eHs eG2
  field_simp
  ring

/-- At x₁ = r·cos ph ≠ 0, x₂ = r·sin ph, the derivative of arctan(√A·x₂/x₁), the [110] screw displacement in units of b/2π, with respect to x₁ is −√A·sin ph / (r(cos²ph + A·sin²ph)). The bound variable x stands for x₁ here. -/
theorem anisotropic_screw_displacement_derivative_x1 (A r ph : ℝ) (hA : 0 < A) (hr : 0 < r) (hne : r * cos ph ≠ 0)
    (hne1 : r * ((cos ph) ^ 2 + A * (sin ph) ^ 2) ≠ 0) :
    deriv (fun x ↦ arctan (√A * (r * sin ph) / x)) (r * cos ph) = (-√A) * sin ph / (r * ((cos ph) ^ 2 + A * (sin ph) ^ 2)) := by
  have hder : HasDerivAt (fun x ↦ arctan (√A * (r * sin ph) / x)) _ (r * cos ph) :=
    ((hasDerivAt_const _ (√A * (r * sin ph))).fun_div (hasDerivAt_id' _) (by positivity)).arctan
  rw [hder.deriv]
  grind

/-- At x₁ = r·cos ph ≠ 0, x₂ = r·sin ph, the derivative of arctan(√A·x₂/x₁), the [110] screw displacement in units of b/2π, with respect to x₂ is √A·cos ph / (r(cos²ph + A·sin²ph)). The bound variable y stands for x₂ here. -/
theorem anisotropic_screw_displacement_derivative_x2 (A r ph : ℝ) (hA : 0 < A) (hr : 0 < r) (hne : r * cos ph ≠ 0)
    (hne1 : r * ((cos ph) ^ 2 + A * (sin ph) ^ 2) ≠ 0) :
    deriv (fun y ↦ arctan (√A * y / (r * cos ph))) (r * sin ph) = √A * cos ph / (r * ((cos ph) ^ 2 + A * (sin ph) ^ 2)) := by
  have hder : HasDerivAt (fun y ↦ arctan (√A * y / (r * cos ph))) _ (r * sin ph) :=
    (((hasDerivAt_id' _).const_mul (√A)).div_const (r * cos ph)).arctan
  rw [hder.deriv]
  grind

/-- The sum of the contrast factors of the [110] and [11̄0] screws, multiplied by G2², equals √A·(x² − y²)²/2 + z²(x² + y²)/√A. -/
theorem anisotropic_screw_pair_contrast_sum (x y z A pxy : ℝ) (hx : 0 < x) (hy : 0 < y) (hz : 0 < z) (hA : 0 < A)
    (epxy : pxy = (x + y) ^ 2 / 2 * (√A * (x - y) ^ 2 / 2 + z ^ 2 / √A) + (x - y) ^ 2 / 2 * (√A * (x + y) ^ 2 / 2 + z ^ 2 / √A)) :
    pxy = √A * (x ^ 2 - y ^ 2) ^ 2 / 2 + z ^ 2 * (x ^ 2 + y ^ 2) / √A := by
  subst epxy
  ring

/-- For Zener ratio A > 0, the mean of the contrast factors of the six ⟨110⟩ screws equals (√A/6)·(1 − (3 − 2/A)·Hs). -/
theorem fcc_anisotropic_screw_average_contrast_factor (x y z A G2 Hs pxy pyz pzx : ℝ) (hx : 0 < x) (hy : 0 < y) (hz : 0 < z) (hA : 0 < A)
    (eG2 : G2 = x ^ 2 + y ^ 2 + z ^ 2)
    (eHs : Hs = (x ^ 2 * y ^ 2 + y ^ 2 * z ^ 2 + z ^ 2 * x ^ 2) / G2 ^ 2)
    (epxy : pxy = (x + y) ^ 2 / 2 * (√A * (x - y) ^ 2 / 2 + z ^ 2 / √A) + (x - y) ^ 2 / 2 * (√A * (x + y) ^ 2 / 2 + z ^ 2 / √A))
    (epyz : pyz = (y + z) ^ 2 / 2 * (√A * (y - z) ^ 2 / 2 + x ^ 2 / √A) + (y - z) ^ 2 / 2 * (√A * (y + z) ^ 2 / 2 + x ^ 2 / √A))
    (epzx : pzx = (z + x) ^ 2 / 2 * (√A * (z - x) ^ 2 / 2 + y ^ 2 / √A) + (z - x) ^ 2 / 2 * (√A * (z + x) ^ 2 / 2 + y ^ 2 / √A)) :
    (pxy + pyz + pzx) / (6 * G2 ^ 2) = √A / 6 * (1 - (3 - 2 / A) * Hs) := by
  subst epzx epyz epxy eHs eG2
  field_simp
  rw [Real.sq_sqrt (by positivity)]
  ring

end AverageContrastFactorsOfScrewDislocations
